import Mathlib

/-!
# Conversion of a basal-plane dislocation to a threading-edge dislocation

In an off-cut hexagonal epilayer without misfit stress, a basal dislocation along the off-cut direction can turn parallel to the c axis. EBs and ETs are the energies per unit length of the basal and c-axis lines, and th is the angle between surface normal and c axis. Turning releases EBs/sin th − ETs/cos th per unit converted thickness.

The c-axis line is an edge dislocation in an isotropic medium with shear modulus m and Poisson ratio n. At distance r from it (in units of the inner cutoff radius) and polar angle p from the Burgers vector, the shear stress is D cos p/r. The radial and azimuthal displacements are ur and up, with coefficients k = (1 − 2n)D/(2m) and KK = (1 − n)D/m.

A compact basal screw has 1 − n times the edge's line energy. Splitting into partials lowers the screw's energy by less than the fraction (2 − 3n)/(6(1 − n)).
-/

open Real

namespace ConversionOfABasalPlaneDislocation

/-- The derivative of the energy released per unit converted thickness with respect to the off-cut angle θ is −E_B cos θ/sin²θ − E_T sin θ/cos²θ. -/
theorem deriv_energy_release_wrt_offcut_angle (EBs ETs th : ℝ) (hEBs : 0 < EBs) (hETs : 0 < ETs) (hth : 0 < th) (hne : sin th ≠ 0)
    (hne1 : cos th ≠ 0) (hne2 : (sin th) ^ 2 ≠ 0) (hne3 : (cos th) ^ 2 ≠ 0) :
    deriv (fun th ↦ EBs / sin th - ETs / cos th) th = (-EBs) * cos th / (sin th) ^ 2 - ETs * sin th / (cos th) ^ 2 := by
  have hder : HasDerivAt (fun th ↦ EBs / sin th - ETs / cos th) _ th :=
    ((hasDerivAt_const _ EBs).fun_div (hasDerivAt_id' _).sin hne).fun_sub ((hasDerivAt_const _ ETs).fun_div (hasDerivAt_id' _).cos hne1)
  rw [hder.deriv]
  ring

/-- The radial derivative of the edge dislocation's radial displacement gives the radial strain −(1 − 2ν)D sin φ/(2μr). -/
theorem edge_radial_strain_from_displacement (r D m p n : ℝ) (hr : 0 < r) (hD : 0 < D) (hm : 0 < m) (hp : 0 < p) (hn : 0 < n) :
    deriv (fun r ↦ (-((1 - 2 * n) * D / (2 * m))) * sin p * log r + (1 - n) * D / m * (sin p + p * cos p)) r = (-(1 - 2 * n)) * D * sin p / (2 * m * r) := by
  have hder : HasDerivAt (fun r ↦ (-((1 - 2 * n) * D / (2 * m))) * sin p * log r + (1 - n) * D / m * (sin p + p * cos p)) _ r :=
    (((hasDerivAt_id' _).log (by positivity)).const_mul ((-((1 - 2 * n) * D / (2 * m))) * sin p)).add_const ((1 - n) * D / m * (sin p + p * cos p))
  rw [hder.deriv]
  ring

/-- The displacements of the edge dislocation give the hoop strain −(1 − 2ν)D sin φ/(2μr). -/
theorem edge_hoop_strain_from_displacements (r D m p n KK k ur : ℝ) (hr : 0 < r) (hD : 0 < D) (hm : 0 < m) (hp : 0 < p) (hn : 0 < n)
    (eKK : KK = (1 - n) * D / m) (ek : k = (1 - 2 * n) * D / (2 * m))
    (eur : ur = (-k) * sin p * log r + KK * (sin p + p * cos p)) :
    (ur + deriv (fun p ↦ (1 - 2 * n) * D / (2 * m) * cos p - (1 - 2 * n) * D / (2 * m) * cos p * log r - (1 - n) * D / m * p * sin p) p) / r = (-(1 - 2 * n)) * D * sin p / (2 * m * r) := by
  subst eur ek eKK
  have hder : HasDerivAt (fun p ↦ (1 - 2 * n) * D / (2 * m) * cos p - (1 - 2 * n) * D / (2 * m) * cos p * log r - (1 - n) * D / m * p * sin p) _ p :=
    (((hasDerivAt_id' _).cos.const_mul ((1 - 2 * n) * D / (2 * m))).fun_sub (((hasDerivAt_id' _).cos.const_mul ((1 - 2 * n) * D / (2 * m))).mul_const (log r))).fun_sub (((hasDerivAt_id' _).const_mul ((1 - n) * D / m)).fun_mul (hasDerivAt_id' _).sin)
  rw [hder.deriv]
  ring

/-- The displacements of the edge dislocation give the shear strain D cos φ/(2μr). -/
theorem edge_shear_strain_from_displacements (r D m p n KK k up : ℝ) (hr : 0 < r) (hD : 0 < D) (hm : 0 < m) (hp : 0 < p) (hn : 0 < n)
    (eKK : KK = (1 - n) * D / m) (ek : k = (1 - 2 * n) * D / (2 * m))
    (eup : up = k * cos p - k * cos p * log r - KK * p * sin p) :
    (deriv (fun p ↦ (-((1 - 2 * n) * D / (2 * m))) * sin p * log r + (1 - n) * D / m * (sin p + p * cos p)) p / r + deriv (fun r ↦ (1 - 2 * n) * D / (2 * m) * cos p - (1 - 2 * n) * D / (2 * m) * cos p * log r - (1 - n) * D / m * p * sin p) r - up / r) / 2 = D * cos p / (2 * m * r) := by
  subst eup ek eKK
  have hder1 : HasDerivAt (fun p ↦ (-((1 - 2 * n) * D / (2 * m))) * sin p * log r + (1 - n) * D / m * (sin p + p * cos p)) _ p :=
    (((hasDerivAt_id' _).sin.const_mul (-((1 - 2 * n) * D / (2 * m)))).mul_const (log r)).fun_add (((hasDerivAt_id' _).sin.fun_add ((hasDerivAt_id' _).fun_mul (hasDerivAt_id' _).cos)).const_mul ((1 - n) * D / m))
  have hder2 : HasDerivAt (fun r ↦ (1 - 2 * n) * D / (2 * m) * cos p - (1 - 2 * n) * D / (2 * m) * cos p * log r - (1 - n) * D / m * p * sin p) _ r :=
    ((((hasDerivAt_id' _).log (by positivity)).const_mul ((1 - 2 * n) * D / (2 * m) * cos p)).const_sub ((1 - 2 * n) * D / (2 * m) * cos p)).sub_const ((1 - n) * D / m * p * sin p)
  rw [hder1.deriv, hder2.deriv]
  ring

/-- Between φ = 0 and φ = 2π, the radial displacement of the edge dislocation grows by 2π(1 − ν)D/μ. -/
theorem edge_radial_displacement_jump (r D m n : ℝ) (hr : 0 < r) (hD : 0 < D) (hm : 0 < m) (hn : 0 < n) :
    (-((1 - 2 * n) * D / (2 * m))) * sin (2 * π) * log r + (1 - n) * D / m * (sin (2 * π) + 2 * π * cos (2 * π)) - ((-((1 - 2 * n) * D / (2 * m))) * sin 0 * log r + (1 - n) * D / m * (sin 0 + 0 * cos 0)) = 2 * π * (1 - n) * D / m := by
  simp
  ring

/-- If the energy of the compact basal screw is reduced by the upper bound on the gain from splitting, its ratio to the edge dislocation's line energy is (4 − 3ν)/6. -/
theorem screw_edge_energy_ratio_at_splitting_bound (n : ℝ) (hn : 0 < n) (hne : 6 * (1 - n) ≠ 0) :
    (1 - n) * (1 - (2 - 3 * n) / (6 * (1 - n))) = (4 - 3 * n) / 6 := by
  grind

end ConversionOfABasalPlaneDislocation
